import Mathlib

/-!
# Turning height of a secondary electron above a magnetron target

A collisionless, nonrelativistic electron (mass m, charge −e) leaves a planar target; y is its height. A uniform magnetic field B points along the z-axis, parallel to the target, and w = eB/m. The potential φ rises from 0 at the target to V across a sheath of thickness dd and stays V in the plasma beyond. The length hh = √(2eV/m)/w is the Larmor radius at energy eV, so w²·hh² = 2eV/m.

For emission at rest, the equations of motion and energy conservation give the squared normal velocity w²·hh²·(φ/V − y²/hh²); the electron cannot pass the first positive zero of this bracket. The variable x is the scaled height y/dd.

For emission with nonzero velocity, uy is the initial normal component and ux the initial component along the target perpendicular to the field. The latter becomes ux − w·y at height y; the component along the field is constant.
-/

open Real

namespace TurningHeightOfASecondaryElectron

/-- For the sheath profile φ/V = (x + 9x³)/10 with hh² = 4·dd²/3, the bracket φ/V − y²/hh² = (x + 9x³)/10 − 3x²/4 factors as (9/10)·x·(x − 1/6)·(x − 2/3). -/
theorem cubic_sheath_profile_bracket_factorization (x : ℝ) (hx : 0 < x) :
    (x + 9 * x ^ 3) / 10 - 3 * x ^ 2 / 4 = 9 / 10 * x * (x - 1 / 6) * (x - 2 / 3) := by
  ring

/-- For the profile φ/V = 1 − (1 − y/dd)² of a uniformly charged sheath, the height y = 2·dd·hh²/(dd² + hh²) satisfies the turning-point equation 1 − (1 − y/dd)² = y²/hh². -/
theorem uniform_charge_sheath_height_solves_turning_equation (hh dd : ℝ) (hhh : 0 < hh) (hdd : 0 < dd) :
    1 - (1 - 2 * hh ^ 2 / (dd ^ 2 + hh ^ 2)) ^ 2 = (2 * dd * hh ^ 2 / (dd ^ 2 + hh ^ 2)) ^ 2 / hh ^ 2 := by
  field_simp
  ring

/-- For an electron emitted with velocity components ux and uy, the squared normal velocity in the plasma given by energy conservation, ux² + uy² + w²·hh² − (ux − w·y)², equals uy² + w²·hh² + 2·w·ux·y − w²·y². -/
theorem normal_velocity_squared_in_plasma_with_emission_velocity (ux y w hh uy : ℝ) (hy : 0 < y) (hw : 0 < w) (hhh : 0 < hh) (huy : 0 < uy) :
    ux ^ 2 + uy ^ 2 + w ^ 2 * hh ^ 2 - (ux - w * y) ^ 2 = uy ^ 2 + w ^ 2 * hh ^ 2 + 2 * w * ux * y - w ^ 2 * y ^ 2 := by
  ring

end TurningHeightOfASecondaryElectron
